import Mathlib

/-!
# Series-resistance distortion of a measured capacitance

A capacitance Cs with parallel conductance Gs is driven through a series resistance Rs. The circuit is linear, with constant, positive elements. Time t, drive amplitude V0 and angular frequency w are positive. The voltage-divider ratio is ks = 1/(1+Rs·Gs), and the time constant is taus = ks·Rs·Cs.

vstep is the voltage across the initially uncharged capacitor after the drive steps from 0 to V0 at time zero; vsin is its steady-state voltage under the drive V0·cos(w·t). A meter in parallel mode reports the capacitance Cms and conductance Gms that, connected in parallel, would draw the observed current. These voltages and readings enter as explicit formulas: the readings are Cms = Cs/dens and Gms = (Gs·(1+Rs·Gs)+w²·Rs·Cs²)/dens, with dens = (1+Rs·Gs)²+(w·Rs·Cs)². The symbol s is an arbitrary positive value of the true capacitance.
-/

open Real

namespace SeriesResistanceDistortionOfAMeasured

/-- For the step response vstep = ks·V0·(1 − exp(−t/taus)), the capacitor current plus the leakage current equals the current (V0 − vstep)/Rs through the series resistance. -/
theorem step_response_satisfies_current_balance (Cs Gs Rs t V0 ks taus vstep : ℝ) (hCs : 0 < Cs) (hGs : 0 < Gs) (hRs : 0 < Rs)
    (ht : 0 < t) (hV0 : 0 < V0) (eks : ks = 1 / (1 + Rs * Gs)) (etaus : taus = ks * Rs * Cs)
    (evstep : vstep = ks * V0 * (1 - exp ((-t) / taus))) :
    Cs * deriv (fun t ↦ 1 / (1 + Rs * Gs) * V0 * (1 - exp ((-t) / (1 / (1 + Rs * Gs) * Rs * Cs)))) t + Gs * vstep = (V0 - vstep) / Rs := by
  subst evstep etaus eks
  have hder : HasDerivAt (fun t ↦ 1 / (1 + Rs * Gs) * V0 * (1 - exp ((-t) / (1 / (1 + Rs * Gs) * Rs * Cs)))) _ t :=
    (((hasDerivAt_id' _).fun_neg.div_const (1 / (1 + Rs * Gs) * Rs * Cs)).exp.const_sub 1).const_mul (1 / (1 + Rs * Gs) * V0)
  rw [hder.deriv]
  field_simp
  ring

/-- After the step, the terminal current is the steady leakage ks·Gs·V0 plus the transient (ks·V0/Rs)·exp(−t/taus). -/
theorem step_current_eq_leakage_plus_transient (Cs Gs Rs t V0 ks taus vstep : ℝ) (hCs : 0 < Cs) (hGs : 0 < Gs) (hRs : 0 < Rs)
    (ht : 0 < t) (hV0 : 0 < V0) (eks : ks = 1 / (1 + Rs * Gs)) (etaus : taus = ks * Rs * Cs)
    (evstep : vstep = ks * V0 * (1 - exp ((-t) / taus))) :
    (V0 - vstep) / Rs = ks * Gs * V0 + ks * V0 * exp ((-t) / taus) / Rs := by
  subst evstep etaus eks
  field_simp
  ring

/-- The steady leakage current times the time constant, ks·Gs·taus·V0, which is the charge missing from the leakage branch during charging, equals the fraction 1 − ks of the final stored charge ks·Cs·V0. -/
theorem missing_leakage_charge_eq_fraction_of_stored_charge (Cs Gs Rs V0 ks taus : ℝ) (hCs : 0 < Cs) (hGs : 0 < Gs) (hRs : 0 < Rs) (hV0 : 0 < V0)
    (eks : ks = 1 / (1 + Rs * Gs)) (etaus : taus = ks * Rs * Cs) :
    ks * Gs * taus * V0 = (1 - ks) * ks * Cs * V0 := by
  subst etaus eks
  field_simp
  ring

/-- For vsin = ks·V0·(cos(w·t) + w·taus·sin(w·t))/(1 + (w·taus)²), the capacitor current plus the leakage current equals the current through the series resistance under the drive V0·cos(w·t). -/
theorem sinusoidal_response_satisfies_current_balance (Cs Gs Rs w t V0 ks taus vsin : ℝ) (hCs : 0 < Cs) (hGs : 0 < Gs) (hRs : 0 < Rs)
    (hw : 0 < w) (ht : 0 < t) (hV0 : 0 < V0) (eks : ks = 1 / (1 + Rs * Gs))
    (etaus : taus = ks * Rs * Cs)
    (evsin : vsin = ks * V0 * (cos (w * t) + w * taus * sin (w * t)) / (1 + (w * taus) ^ 2)) :
    Cs * deriv (fun t ↦ 1 / (1 + Rs * Gs) * V0 * (cos (w * t) + w * (1 / (1 + Rs * Gs) * Rs * Cs) * sin (w * t)) / (1 + (w * (1 / (1 + Rs * Gs) * Rs * Cs)) ^ 2)) t + Gs * vsin = (V0 * cos (w * t) - vsin) / Rs := by
  subst evsin etaus eks
  have hder : HasDerivAt (fun t ↦ 1 / (1 + Rs * Gs) * V0 * (cos (w * t) + w * (1 / (1 + Rs * Gs) * Rs * Cs) * sin (w * t)) / (1 + (w * (1 / (1 + Rs * Gs) * Rs * Cs)) ^ 2)) _ t :=
    ((((hasDerivAt_id' _).const_mul w).cos.fun_add (((hasDerivAt_id' _).const_mul w).sin.const_mul (w * (1 / (1 + Rs * Gs) * Rs * Cs)))).const_mul (1 / (1 + Rs * Gs) * V0)).div_const (1 + (w * (1 / (1 + Rs * Gs) * Rs * Cs)) ^ 2)
  rw [hder.deriv]
  field_simp
  ring

/-- The steady-state terminal current equals V0·(Gms·cos(w·t) − w·Cms·sin(w·t)), the current that Gms and Cms in parallel would draw. -/
theorem terminal_current_matches_parallel_readings (Cs Gs Rs w t V0 dens Cms Gms ks taus vsin : ℝ) (hCs : 0 < Cs) (hGs : 0 < Gs)
    (hRs : 0 < Rs) (hw : 0 < w) (ht : 0 < t) (hV0 : 0 < V0)
    (edens : dens = (1 + Rs * Gs) ^ 2 + (w * Rs * Cs) ^ 2) (eCms : Cms = Cs / dens)
    (eGms : Gms = (Gs * (1 + Rs * Gs) + w ^ 2 * Rs * Cs ^ 2) / dens)
    (eks : ks = 1 / (1 + Rs * Gs)) (etaus : taus = ks * Rs * Cs)
    (evsin : vsin = ks * V0 * (cos (w * t) + w * taus * sin (w * t)) / (1 + (w * taus) ^ 2)) :
    (V0 * cos (w * t) - vsin) / Rs = V0 * (Gms * cos (w * t) - w * Cms * sin (w * t)) := by
  subst evsin etaus eks eGms eCms edens
  field_simp
  ring

/-- The capacitance reading Cms equals ks²·Cs/(1 + (w·taus)²). -/
theorem capacitance_reading_in_time_constant_form (Cs Gs Rs w dens Cms ks taus : ℝ) (hCs : 0 < Cs) (hGs : 0 < Gs) (hRs : 0 < Rs)
    (hw : 0 < w) (edens : dens = (1 + Rs * Gs) ^ 2 + (w * Rs * Cs) ^ 2)
    (eCms : Cms = Cs / dens) (eks : ks = 1 / (1 + Rs * Gs)) (etaus : taus = ks * Rs * Cs) :
    ks ^ 2 * Cs / (1 + (w * taus) ^ 2) = Cms := by
  subst etaus eks eCms edens
  field_simp

/-- The conductance reading Gms equals ks·Gs + (ks/Rs)·(w·taus)²/(1 + (w·taus)²). -/
theorem conductance_reading_in_time_constant_form (Cs Gs Rs w dens Gms ks taus : ℝ) (hCs : 0 < Cs) (hGs : 0 < Gs) (hRs : 0 < Rs)
    (hw : 0 < w) (edens : dens = (1 + Rs * Gs) ^ 2 + (w * Rs * Cs) ^ 2)
    (eGms : Gms = (Gs * (1 + Rs * Gs) + w ^ 2 * Rs * Cs ^ 2) / dens)
    (eks : ks = 1 / (1 + Rs * Gs)) (etaus : taus = ks * Rs * Cs) :
    ks * Gs + ks / Rs * (w * taus) ^ 2 / (1 + (w * taus) ^ 2) = Gms := by
  subst etaus eks eGms edens
  field_simp
  ring

/-- At fixed w, Rs and Gs, the relative sensitivity (Cs/Cms)·∂Cms/∂Cs of the reading to the true capacitance is ((1 + Rs·Gs)² − (w·Rs·Cs)²)/dens. -/
theorem logarithmic_sensitivity_of_capacitance_reading (Cs Gs Rs w dens Cms : ℝ) (hCs : 0 < Cs) (hGs : 0 < Gs) (hRs : 0 < Rs) (hw : 0 < w)
    (edens : dens = (1 + Rs * Gs) ^ 2 + (w * Rs * Cs) ^ 2) (eCms : Cms = Cs / dens) :
    Cs * deriv (fun Cs ↦ Cs / ((1 + Rs * Gs) ^ 2 + (w * Rs * Cs) ^ 2)) Cs / Cms = ((1 + Rs * Gs) ^ 2 - (w * Rs * Cs) ^ 2) / dens := by
  subst eCms edens
  have hder : HasDerivAt (fun Cs ↦ Cs / ((1 + Rs * Gs) ^ 2 + (w * Rs * Cs) ^ 2)) _ Cs :=
    (hasDerivAt_id' _).fun_div ((((hasDerivAt_id' _).const_mul (w * Rs)).fun_pow 2).const_add ((1 + Rs * Gs) ^ 2)) (by positivity)
  rw [hder.deriv]
  field_simp
  ring

/-- At the true capacitance (1 + Rs·Gs)/(w·Rs), where the sensitivity vanishes, the capacitance reading is 1/(2·w·Rs·(1 + Rs·Gs)). -/
theorem capacitance_reading_at_zero_sensitivity (Gs Rs w : ℝ) (hGs : 0 < Gs) (hRs : 0 < Rs) (hw : 0 < w) :
    (1 + Rs * Gs) / (w * Rs) / ((1 + Rs * Gs) ^ 2 + (w * Rs * ((1 + Rs * Gs) / (w * Rs))) ^ 2) = 1 / (2 * w * Rs * (1 + Rs * Gs)) := by
  field_simp
  ring

/-- At the same w, Rs and Gs, the true capacitances s and (1 + Rs·Gs)²/(w²·Rs²·s) give the same capacitance reading. -/
theorem paired_capacitances_give_same_reading (Gs Rs w s : ℝ) (hGs : 0 < Gs) (hRs : 0 < Rs) (hw : 0 < w) (hs : 0 < s) :
    (1 + Rs * Gs) ^ 2 / (w ^ 2 * Rs ^ 2 * s) / ((1 + Rs * Gs) ^ 2 + (w * Rs * ((1 + Rs * Gs) ^ 2 / (w ^ 2 * Rs ^ 2 * s))) ^ 2) = s / ((1 + Rs * Gs) ^ 2 + (w * Rs * s) ^ 2) := by
  field_simp
  ring

/-- The series-mode capacitance Cms·(1 + D²), with dissipation factor D = Gms/(w·Cms), equals Cs + Gs²/(w²·Cs), which does not contain Rs. -/
theorem series_mode_capacitance_independent_of_series_resistance (Cs Gs Rs w dens Cms Gms : ℝ) (hCs : 0 < Cs) (hGs : 0 < Gs) (hRs : 0 < Rs) (hw : 0 < w)
    (edens : dens = (1 + Rs * Gs) ^ 2 + (w * Rs * Cs) ^ 2) (eCms : Cms = Cs / dens)
    (eGms : Gms = (Gs * (1 + Rs * Gs) + w ^ 2 * Rs * Cs ^ 2) / dens) :
    Cms * (1 + (Gms / (w * Cms)) ^ 2) = Cs + Gs ^ 2 / (w ^ 2 * Cs) := by
  subst eGms eCms edens
  field_simp
  ring

/-- The true capacitance follows from the two readings, w and Rs as Cs = Cms/((1 − Rs·Gms)² + (w·Rs·Cms)²), provided this denominator is nonzero. -/
theorem true_capacitance_recovered_from_readings (Cs Gs Rs w dens Cms Gms : ℝ) (hCs : 0 < Cs) (hGs : 0 < Gs) (hRs : 0 < Rs) (hw : 0 < w)
    (hne : (1 - Rs * Gms) ^ 2 + (w * Rs * Cms) ^ 2 ≠ 0)
    (edens : dens = (1 + Rs * Gs) ^ 2 + (w * Rs * Cs) ^ 2) (eCms : Cms = Cs / dens)
    (eGms : Gms = (Gs * (1 + Rs * Gs) + w ^ 2 * Rs * Cs ^ 2) / dens) :
    Cms / ((1 - Rs * Gms) ^ 2 + (w * Rs * Cms) ^ 2) = Cs := by
  subst eGms eCms edens
  field_simp
  ring

end SeriesResistanceDistortionOfAMeasured
